import Mathlib

/-!
# Algebra of the binding thresholds in the Tietz potential and the n + l rule

A nonrelativistic electron moves in the Tietz potential V(r) = −Z/[r(1+r/R)²], in atomic units, with nuclear charge Z and screening length R. Write s = r/R and λ = 2ZR, and let l be the orbital quantum number. At zero energy u, which is r times the radial wave function, obeys

d²u/ds² = [l(l+1) − λs/(1+s)²]u/s².

Substituting u = s^(l+1)(1+s)^(−2l−1) Σ cₖtᵏ, with t = s/(1+s) and series index k, gives the recurrence

(k+1)(k+2l+2)cₖ₊₁ = [k(k+4l+3) + (2l+1)(2l+2) − λ]cₖ.

A level becomes bound at a threshold value of λ where the series stops. The last index k then counts the radial nodes, and n = k+l+1 is the principal quantum number. The theorems are algebraic identities from this derivation, with k and l taken as real numbers.
-/

open Real

namespace AlgebraOfTheBindingThresholdsIn

/-- For s > 0, the factor s/(1+s)² that multiplies λ in the zero-energy equation differs from 1/4 by the nonnegative amount (1−s)²/[4(1+s)²]. -/
theorem quarter_minus_attraction_factor_eq_square (s : ℝ) (hs : 0 < s) :
    1 / 4 - s / (1 + s) ^ 2 = (1 - s) ^ 2 / (4 * (1 + s) ^ 2) := by
  field_simp
  ring

/-- With the wrong threshold formula λ = n(n+1), where n = k+l+1, the bracket of the recurrence equals l(2k+3l+3). -/
theorem recurrence_bracket_at_wrong_threshold (l k : ℝ) :
    k * (k + 4 * l + 3) + (2 * l + 1) * (2 * l + 2) - (k + l + 1) * (k + l + 2) = l * (2 * k + 3 * l + 3) := by
  ring

/-- The value λ = k(k+4l+3) + (2l+1)(2l+2), at which the bracket of the recurrence vanishes, equals (k+2l+1)(k+2l+2). With n = k+l+1, this is (n+l)(n+l+1). -/
theorem threshold_strength_factors_in_n_plus_l (l k : ℝ) :
    k * (k + 4 * l + 3) + (2 * l + 1) * (2 * l + 2) = (k + 2 * l + 1) * (k + 2 * l + 2) := by
  ring

/-- The threshold λ = (2l+1)(2l+2) of the nodeless level (k = 0) equals 4l(l+1), four times the centrifugal coefficient, plus 2l+2. -/
theorem nodeless_threshold_eq_centrifugal_bound_add (l : ℝ) :
    (2 * l + 1) * (2 * l + 2) = 4 * l * (l + 1) + 2 * l + 2 := by
  ring

end AlgebraOfTheBindingThresholdsIn
